import Mathlib

/-!
# Allowed electron pairs in Auger neutralisation at a metal with a constant density of states

A slow, singly charged positive ion is neutralised at a metal surface: one band electron, at depth x below the Fermi level, fills the ground level of the ion, and a second one, at depth y, takes up the energy released. The occupied band has width b, a constant density of states and no empty states. The energy w is what an electron from the Fermi level would release by filling the ion. The second electron ends at w − x − y relative to the Fermi level, and a pair is allowed only if this is positive. With a constant matrix element and a constant density of final states, all allowed pairs have equal weight, so they are counted by their area in the square 0 < x < b, 0 < y < b.
-/

open Real

namespace AllowedElectronPairsInAugerNeutralisation

/-- The expression for twice the area of allowed pairs at w ≥ 2b, w² − 2(w − b)² + (w − 2b)², equals 2b², twice the area of the whole square. -/
theorem twice_allowed_area_eq_twice_full_square (b w : ℝ) (hb : 0 < b) (hw : 0 < w) :
    w ^ 2 - 2 * (w - b) ^ 2 + (w - 2 * b) ^ 2 = 2 * b ^ 2 := by
  ring

/-- The expression for twice the area of allowed pairs at b ≤ w ≤ 2b, w² − 2(w − b)², equals twice the area of the square, 2b², minus twice the area of the triangle of forbidden pairs, (2b − w)². -/
theorem twice_allowed_area_eq_twice_square_sub_forbidden (b w : ℝ) (hb : 0 < b) (hw : 0 < w) :
    w ^ 2 - 2 * (w - b) ^ 2 = 2 * b ^ 2 - (2 * b - w) ^ 2 := by
  ring

end AllowedElectronPairsInAugerNeutralisation
